import Mathlib

/-!
# Strip-plot experiment on diffusion and coating batches: scaling of the standard error and division of a fixed number of runs

Rs phosphorus diffusion batches are crossed with Cs nitride coating batches, one wafer per crossing; each step has two equally frequent recipes. Diffusion-batch, coating-batch and wafer errors in cell efficiency are additive and independent, with zero mean and fixed standard deviations u, v and g respectively. The estimated main effects (high-minus-low differences) have variances VAs = 4(u²/Rs+g²/(Rs·Cs)) for diffusion and VBs = 4(v²/Cs+g²/(Rs·Cs)) for coating; σ_A = √VAs is the diffusion effect's standard error. Batch counts are treated as real numbers.

For a fixed total N = Rs+Cs, put x = 1/N, Ps = √(u²+2g²/N) and Qs = √(v²+2g²/N). The crossover counts are C0s = g²/u² and R0s = g²/v². The sum VAs+VBs equals 8(Ps²+Qs²)/N for an equal split and has its minimum 4(Ps+Qs)²/N at Rs/Cs = √((1+N/(2·C0s))/(1+N/(2·R0s))); ratioL is this optimal ratio written in x.
-/

open Real

namespace StripPlotExperimentOnDiffusionAnd

/-- At fixed Cs, Rs times the derivative of ln σ_A = (ln VAs)/2 with respect to Rs equals −1/2. That is, the scaling exponent ∂ln σ_A/∂ln Rs is −1/2. -/
theorem diffusion_standard_error_exponent_in_diffusion_batches (u g Rs Cs : ℝ) (hu : 0 < u) (hg : 0 < g) (hRs : 0 < Rs) (hCs : 0 < Cs) :
    Rs * deriv (fun Rs ↦ log (4 * (u ^ 2 / Rs + g ^ 2 / (Rs * Cs))) / 2) Rs = (-1) / 2 := by
  have hder : HasDerivAt (fun Rs ↦ log (4 * (u ^ 2 / Rs + g ^ 2 / (Rs * Cs))) / 2) _ Rs :=
    (((((hasDerivAt_const _ (u ^ 2)).fun_div (hasDerivAt_id' _) (by positivity)).fun_add ((hasDerivAt_const _ (g ^ 2)).fun_div ((hasDerivAt_id' _).mul_const Cs) (by positivity))).const_mul 4).log (by positivity)).div_const 2
  rw [hder.deriv]
  field_simp
  ring

/-- At fixed Rs, Cs times the derivative of ln σ_A = (ln VAs)/2 with respect to Cs equals −1/(2(1 + Cs·u²/g²)). This product is the scaling exponent ∂ln σ_A/∂ln Cs. -/
theorem diffusion_standard_error_exponent_in_coating_batches (u g Rs Cs : ℝ) (hu : 0 < u) (hg : 0 < g) (hRs : 0 < Rs) (hCs : 0 < Cs) :
    Cs * deriv (fun Cs ↦ log (4 * (u ^ 2 / Rs + g ^ 2 / (Rs * Cs))) / 2) Cs = (-1) / (2 * (1 + Cs * u ^ 2 / g ^ 2)) := by
  have hder : HasDerivAt (fun Cs ↦ log (4 * (u ^ 2 / Rs + g ^ 2 / (Rs * Cs))) / 2) _ Cs :=
    (((((hasDerivAt_const _ (g ^ 2)).fun_div ((hasDerivAt_id' _).const_mul Rs) (by positivity)).const_add (u ^ 2 / Rs)).const_mul 4).log (by positivity)).div_const 2
  rw [hder.deriv]
  field_simp
  ring

/-- The two main-effect variances add up to 4((u² + 2g²/N)/Rs + (v² + 2g²/N)/Cs), where N = Rs + Cs is the total number of runs. -/
theorem summed_main_effect_variance_in_terms_of_total_runs (u v g Rs Cs VAs VBs : ℝ) (hu : 0 < u) (hv : 0 < v) (hg : 0 < g) (hRs : 0 < Rs)
    (hCs : 0 < Cs) (eVAs : VAs = 4 * (u ^ 2 / Rs + g ^ 2 / (Rs * Cs)))
    (eVBs : VBs = 4 * (v ^ 2 / Cs + g ^ 2 / (Rs * Cs))) :
    VAs + VBs = 4 * ((u ^ 2 + 2 * g ^ 2 / (Rs + Cs)) / Rs + (v ^ 2 + 2 * g ^ 2 / (Rs + Cs)) / Cs) := by
  subst eVBs eVAs
  field_simp
  ring

/-- For N = 1/x with x > 0, the expression √((1 + N/(2·C0s))/(1 + N/(2·R0s))) for the optimal ratio Rs/Cs equals ratioL = √((x + 1/(2·C0s))/(x + 1/(2·R0s))). -/
theorem optimal_run_ratio_in_terms_of_inverse_total_runs (x C0s R0s ratioL : ℝ) (hx : 0 < x) (hC0s : 0 < C0s) (hR0s : 0 < R0s)
    (eratioL : ratioL = √((x + 1 / (2 * C0s)) / (x + 1 / (2 * R0s)))) :
    √((1 + 1 / x / (2 * C0s)) / (1 + 1 / x / (2 * R0s))) = ratioL := by
  subst eratioL
  field_simp

/-- At x = 0, the expression √((x + 1/(2·C0s))/(x + 1/(2·R0s))) for the optimal ratio Rs/Cs takes the value √(R0s/C0s). -/
theorem optimal_run_ratio_at_zero_inverse_total_runs (C0s R0s : ℝ) (hC0s : 0 < C0s) (hR0s : 0 < R0s) (hne : 0 + 1 / (2 * R0s) ≠ 0) :
    √((0 + 1 / (2 * C0s)) / (0 + 1 / (2 * R0s))) = √(R0s / C0s) := by
  field_simp
  ring

/-- The derivative with respect to x of the expression √((x + 1/(2·C0s))/(x + 1/(2·R0s))) for the optimal ratio Rs/Cs equals √(R0s/C0s)·(C0s − R0s) at x = 0. -/
theorem optimal_run_ratio_slope_at_zero_inverse_total_runs (C0s R0s : ℝ) (hC0s : 0 < C0s) (hR0s : 0 < R0s) (hne : 0 + 1 / (2 * R0s) ≠ 0) :
    deriv (fun x ↦ √((x + 1 / (2 * C0s)) / (x + 1 / (2 * R0s)))) 0 = √(R0s / C0s) * (C0s - R0s) := by
  have hder : HasDerivAt (fun x ↦ √((x + 1 / (2 * C0s)) / (x + 1 / (2 * R0s)))) _ 0 :=
    (((hasDerivAt_id' _).add_const (1 / (2 * C0s))).fun_div ((hasDerivAt_id' _).add_const (1 / (2 * R0s))) (by positivity)).sqrt (by positivity)
  rw [hder.deriv]
  grind

/-- The quantity 8(Ps² + Qs²) exceeds 4(Ps + Qs)² by the fraction ((Ps − Qs)/(Ps + Qs))². These two quantities are N times the summed main-effect variance for the equal split and for the optimal split of the runs, respectively. -/
theorem relative_excess_variance_of_equal_split (Ps Qs : ℝ) (hPs : 0 < Ps) (hQs : 0 < Qs) :
    8 * (Ps ^ 2 + Qs ^ 2) / (4 * (Ps + Qs) ^ 2) - 1 = ((Ps - Qs) / (Ps + Qs)) ^ 2 := by
  field_simp
  ring

end StripPlotExperimentOnDiffusionAnd
